import Mathlib

/-!
# Class-A VECSEL mode near threshold: linearised net gain and scaled noise strength

One VECSEL mode has photon-number variable n and cavity loss rate K. Its gain follows n adiabatically (class A) and equals G₀/(1 + n/Ns), where G₀ is the unsaturated gain rate and Ns the saturation photon number. With the relative pump offset ep = (G₀ − K)/K and z = n/Ns, the net gain divided by K is (1 + ep)/(1 + z) − 1. The expansion parameter q multiplies both ep and z.

The only noise is white spontaneous-emission noise, with strength held at its threshold value K·Q, where Q is the spontaneous-emission factor. Measuring photon number in units of n0s and time in units of t0s turns this strength into t0s·K·Q/n0s.
-/

open Real

namespace ClassAVecselModeNearThreshold

/-- For positive ep and z, the relative net gain (1 + q·ep)/(1 + q·z) − 1 has derivative ep − z with respect to q at q = 0. Its first-order term is thus the pump offset minus the photon number in units of the saturation photon number. -/
theorem relative_net_gain_first_order (ep z : ℝ) (hep : 0 < ep) (hz : 0 < z) (hne : 1 + 0 * z ≠ 0) :
    deriv (fun q ↦ (1 + q * ep) / (1 + q * z) - 1) 0 = ep - z := by
  have hder : HasDerivAt (fun q ↦ (1 + q * ep) / (1 + q * z) - 1) _ 0 :=
    ((((hasDerivAt_id' _).mul_const ep).const_add 1).fun_div (((hasDerivAt_id' _).mul_const z).const_add 1) (by positivity)).sub_const 1
  rw [hder.deriv]
  ring

/-- For positive K, Ns and Q, the photon-number scale n0s = √(Q·Ns/2) and the time scale t0s = 2·Ns/(K·n0s) make the scaled noise strength t0s·K·Q/n0s equal to 4. -/
theorem scaled_noise_strength_eq_four (K Ns Q n0s t0s : ℝ) (hK : 0 < K) (hNs : 0 < Ns) (hQ : 0 < Q)
    (en0s : n0s = √(Q * Ns / 2)) (et0s : t0s = 2 * Ns / (K * n0s)) :
    t0s * K * Q / n0s = 4 := by
  subst et0s en0s
  field_simp
  rw [Real.sq_sqrt (by positivity)]
  ring

end ClassAVecselModeNearThreshold
